import Mathlib

/-!
# Avalanche breakdown with equal electron and hole ionisation coefficients

Electrons and holes drift oppositely at equal constant speed through a uniform multiplication region of width W, with the same ionisation coefficient a. Space charge, diffusion, trapping and recombination are neglected. Here b = aW, and x is position divided by W. Electrons are injected steadily at x = 0; no holes enter at x = 1. The symbols nst and pst are the stationary electron and hole densities divided by the injected electron density. They obey d(nst)/dx = b(nst + pst) = −d(pst)/dx and describe a physical steady state for b < 1; breakdown occurs at b = 1.

Above breakdown, without injection, the exponentially growing mode has the electron profile sin(kx), where the dimensionless wavenumber k satisfies b = k/sin k and 0 < k < π. The derivative of k/sin k with respect to k has the sign of sin k − k cos k.
-/

open Real

namespace AvalancheBreakdownWithEqualElectronAnd

/-- For x > 0, b > 0 and b ≠ 1, with nst = 1 + bx/(1 − b) and pst = b(1 − x)/(1 − b), the derivative of the electron profile nst with respect to x equals b(nst + pst). -/
theorem stationary_electron_profile_satisfies_transport_equation (x b nst pst : ℝ) (hx : 0 < x) (hb : 0 < b) (hne : 1 - b ≠ 0)
    (enst : nst = 1 + b * x / (1 - b)) (epst : pst = b * (1 - x) / (1 - b)) :
    deriv (fun x ↦ 1 + b * x / (1 - b)) x = b * (nst + pst) := by
  subst epst enst
  have hder : HasDerivAt (fun x ↦ 1 + b * x / (1 - b)) _ x :=
    (((hasDerivAt_id' _).const_mul b).div_const (1 - b)).const_add 1
  rw [hder.deriv]
  field_simp
  ring

/-- For x > 0, b > 0 and b ≠ 1, with nst = 1 + bx/(1 − b) and pst = b(1 − x)/(1 − b), the derivative of the hole profile pst with respect to x equals −b(nst + pst). -/
theorem stationary_hole_profile_satisfies_transport_equation (x b nst pst : ℝ) (hx : 0 < x) (hb : 0 < b) (hne : 1 - b ≠ 0)
    (enst : nst = 1 + b * x / (1 - b)) (epst : pst = b * (1 - x) / (1 - b)) :
    deriv (fun x ↦ b * (1 - x) / (1 - b)) x = (-b) * (nst + pst) := by
  subst epst enst
  have hder : HasDerivAt (fun x ↦ b * (1 - x) / (1 - b)) _ x :=
    (((hasDerivAt_id' _).const_sub 1).const_mul b).div_const (1 - b)
  rw [hder.deriv]
  field_simp
  ring

/-- For b > 0 and b ≠ 1, the stationary electron profile 1 + bx/(1 − b) takes the value 1/(1 − b) at the exit x = 1. For b < 1 this is the steady multiplication factor. -/
theorem electron_profile_at_exit_eq_multiplication_factor (b : ℝ) (hb : 0 < b) (hne : 1 - b ≠ 0) :
    1 + b * 1 / (1 - b) = 1 / (1 - b) := by
  field_simp
  ring

/-- For k > 0, the derivative of sin k − k cos k with respect to k equals k sin k. -/
theorem deriv_sin_sub_k_mul_cos_eq_k_mul_sin (k : ℝ) (hk : 0 < k) :
    deriv (fun k ↦ sin k - k * cos k) k = k * sin k := by
  have hder : HasDerivAt (fun k ↦ sin k - k * cos k) _ k :=
    (hasDerivAt_id' _).sin.fun_sub ((hasDerivAt_id' _).fun_mul (hasDerivAt_id' _).cos)
  rw [hder.deriv]
  ring

end AvalancheBreakdownWithEqualElectronAnd
